import Mathlib

/-!
# Selectivity of a Chebyshev band-pass filter

A Chebyshev band-pass filter is described by a low-pass prototype whose passband ends at the normalized frequency 1. The stopband edge of the prototype lies at the selectivity 1 + u, and the filter order needed for given loss limits is inversely proportional to arccosh(1 + u). The leading forms of this function are √(2u) for small u and log(2(1 + u)) for large u, with log the natural logarithm.

In the band-pass filter, e1 and e2 are the lower and upper passband edge frequencies, and w is the upper stopband edge frequency, taken to set the selectivity. The ripple bandwidth is e2 − e1, and the square of the centre frequency is e1·e2. The lumped band-pass mapping takes a frequency f to (f² − e1·e2)/((e2 − e1)·f).
-/

open Real

namespace SelectivityOfAChebyshevBandPass

/-- For u > 0, the difference between the small-u and large-u leading forms of arccosh(1 + u), √(2u) − log(2(1 + u)), has the derivative (1 + u − √(2u))/(√(2u)(1 + u)) with respect to u. -/
theorem deriv_small_sub_large_selectivity_form (u : ℝ) (hu : 0 < u) :
    deriv (fun u ↦ √(2 * u) - log (2 * (1 + u))) u = (1 + u - √(2 * u)) / (√(2 * u) * (1 + u)) := by
  have hder : HasDerivAt (fun u ↦ √(2 * u) - log (2 * (1 + u))) _ u :=
    (((hasDerivAt_id' _).const_mul 2).sqrt (by positivity)).fun_sub ((((hasDerivAt_id' _).const_add 1).const_mul 2).log (by positivity))
  rw [hder.deriv]
  field_simp

/-- The selectivity at the upper stopband edge, minus 1, equals the transition gap w − e2 times w + e1, divided by the product of the bandwidth and w. -/
theorem selectivity_sub_one_eq_transition_gap_form (w e1 e2 : ℝ) (hw : 0 < w) (he1 : 0 < e1) (he2 : 0 < e2) (hne : (e2 - e1) * w ≠ 0) :
    (w ^ 2 - e1 * e2) / ((e2 - e1) * w) - 1 = (w - e2) * (w + e1) / ((e2 - e1) * w) := by
  grind

end SelectivityOfAChebyshevBandPass
